import Mathlib

/-!
# Ripples on a planar solidification front: algebra of the linear stability analysis

A planar front solidifies a dilute melt at speed V, with local equilibrium, no diffusion in the solid and an imposed thermal gradient G. The solute has diffusivity D and segregation coefficient k. Γ is the Gibbs–Thomson constant, ΔT₀ the distant melt's liquidus temperature minus the front temperature. Define ℓ = D/V, a = Γ/(ℓΔT₀) and g = Gℓ/ΔT₀.

A ripple has wavenumber q/ℓ and growth rate σV²/D; ss = g+aq². Its concentration disturbance has scaled amplitude 1−ss and varies as exp(−(1+u)Z/ℓ) with distance Z into the melt. Diffusion gives σ = u²+u−q²; the front conditions then require P(u) = u²+ss·u+k·ss−q² to vanish.

The positive number w labels the wavelength through w(w+1) = q². A ripple grows when g < F(w) = w/(w+k)−aw(w+1). Fw denotes F(w). Phi is the stability threshold of the scaled gradient g·a·k = GkΓ/ΔT₀², expressed through the position w of F's maximum.
-/

open Real

namespace RipplesOnAPlanarSolidificationFront

/-- With σ = u² + u − q² and disturbance amplitude b = 1 − ss, the residual σ + (1 − k)(b − 1) − (1 + u)b + 1 of the linearised solute balance at the front equals P(u). -/
theorem solute_balance_residual_eq_characteristic_polynomial (q u ss k : ℝ) (hq : 0 < q) (hu : 0 < u) (hss : 0 < ss) (hk : 0 < k) :
    u ^ 2 + u - q ^ 2 + (1 - k) * (1 - ss - 1) - (1 + u) * (1 - ss) + 1 = u ^ 2 + ss * u + k * ss - q ^ 2 := by
  ring

/-- With q² = w(w + 1), the scaled growth rate u² + u − q² factorises as (u − w)(u + w + 1). -/
theorem growth_rate_factorisation (u w : ℝ) (hu : 0 < u) (hw : 0 < w) :
    u ^ 2 + u - w * (w + 1) = (u - w) * (u + w + 1) := by
  ring

/-- With q² = w(w + 1), the polynomial P takes the value ss·(w + k) − w at u = w. -/
theorem characteristic_polynomial_at_w (w ss k : ℝ) (hw : 0 < w) (hss : 0 < ss) (hk : 0 < k) :
    w ^ 2 + ss * w + k * ss - w * (w + 1) = ss * (w + k) - w := by
  ring

/-- The scaled gradient F(w) at which a ripple is neutral factorises as w/(w + k) times 1 − a(w + 1)(w + k). -/
theorem neutral_gradient_factorisation (a w k Fw : ℝ) (ha : 0 < a) (hw : 0 < w) (hk : 0 < k)
    (eFw : Fw = w / (w + k) - a * w * (w + 1)) :
    Fw = w / (w + k) * (1 - a * (w + 1) * (w + k)) := by
  subst eFw
  field_simp

/-- The expression (Re u)² − (Im u)² + Re u − q² for the real part of the rate, written out with the values Re u = −ss/2 and (Im u)² = k·ss − q² − ss²/4 of a complex root of P, equals −ss·(1 − ss)/2 − k·ss. -/
theorem real_part_of_oscillating_rate_simplifies (q ss k : ℝ) (hq : 0 < q) (hss : 0 < ss) (hk : 0 < k) :
    ss ^ 2 / 4 - (k * ss - q ^ 2 - ss ^ 2 / 4) - ss / 2 - q ^ 2 = (-ss) * (1 - ss) / 2 - k * ss := by
  ring

/-- At fixed a and k, the derivative of the neutral gradient F with respect to w is k/(w + k)² − a(2w + 1). -/
theorem neutral_gradient_derivative (a w k : ℝ) (ha : 0 < a) (hw : 0 < w) (hk : 0 < k) :
    deriv (fun w ↦ w / (w + k) - a * w * (w + 1)) w = k / (w + k) ^ 2 - a * (2 * w + 1) := by
  have hder : HasDerivAt (fun w ↦ w / (w + k) - a * w * (w + 1)) _ w :=
    ((hasDerivAt_id' _).fun_div ((hasDerivAt_id' _).add_const k) (by positivity)).fun_sub (((hasDerivAt_id' _).const_mul a).fun_mul ((hasDerivAt_id' _).add_const 1))
  rw [hder.deriv]
  ring

/-- For a = k/[(w + k)²(2w + 1)], the value at which dF/dw vanishes at w, the neutral gradient F(w) equals w²(2w + 1 + k)/[(w + k)²(2w + 1)]. -/
theorem neutral_gradient_at_stationary_point (w k : ℝ) (hw : 0 < w) (hk : 0 < k) :
    w / (w + k) - k / ((w + k) ^ 2 * (2 * w + 1)) * w * (w + 1) = w ^ 2 * (2 * w + 1 + k) / ((w + k) ^ 2 * (2 * w + 1)) := by
  field_simp
  ring

/-- For a = k/[(w + k)²(2w + 1)], the product a·k·F(w) equals Phi = k²w²(2w + 1 + k)/[(w + k)⁴(2w + 1)²]. -/
theorem rescaled_stationary_neutral_gradient_eq_phi (w k Phi : ℝ) (hw : 0 < w) (hk : 0 < k)
    (ePhi : Phi = k ^ 2 * w ^ 2 * (2 * w + 1 + k) / ((w + k) ^ 4 * (2 * w + 1) ^ 2)) :
    k / ((w + k) ^ 2 * (2 * w + 1)) * k * (w / (w + k) - k / ((w + k) ^ 2 * (2 * w + 1)) * w * (w + 1)) = Phi := by
  subst ePhi
  field_simp
  ring

end RipplesOnAPlanarSolidificationFront
